import Mathlib

/-!
# Sensitivity of inferred magnetic-film parameters to spin-torque onset currents

A thin magnetic film on a metal layer is driven by spins injected from that layer. Its uniform magnetisation starts antiparallel to their polarisation, along an in-plane easy axis. Small precession begins to grow at the current density j1 without applied field, and at j2 with a stabilising field f2 (as an induction). The onset is taken as (ss·als/ths)·(B + B0s) in an applied field B. Here als is the damping, ths the spin-torque efficiency, and B0s the in-plane anisotropy field plus half the effective demagnetising field, both as inductions. ss is 2eMₛt/ħ, with saturation magnetisation Mₛ and film thickness t. ts is γτ, the gyromagnetic ratio times the time in which the ringing amplitude falls by a factor e at zero field and current; to first order in damping, 1/ts = als·B0s. Each derivative holds the other readings fixed.
-/

open Real

namespace SensitivityOfInferredMagneticFilmParameters

/-- The logarithmic derivative of the inferred field B0s with respect to the zero-field onset j1 is j2/(j2 − j1). -/
theorem log_deriv_field_wrt_zero_field_onset (j1 j2 f2 B0s : ℝ) (hj1 : 0 < j1) (hj2 : 0 < j2) (hf2 : 0 < f2) (hne : j2 - j1 ≠ 0)
    (hne1 : B0s ≠ 0) (eB0s : B0s = f2 * j1 / (j2 - j1)) :
    j1 * deriv (fun j1 ↦ f2 * j1 / (j2 - j1)) j1 / B0s = j2 / (j2 - j1) := by
  subst eB0s
  have hder : HasDerivAt (fun j1 ↦ f2 * j1 / (j2 - j1)) _ j1 :=
    ((hasDerivAt_id' _).const_mul f2).fun_div ((hasDerivAt_id' _).const_sub j2) hne
  rw [hder.deriv]
  field_simp
  ring

/-- The logarithmic derivative of the inferred field B0s with respect to the onset j2 in the applied field is −j2/(j2 − j1). -/
theorem log_deriv_field_wrt_onset_in_field (j1 j2 f2 B0s : ℝ) (hj1 : 0 < j1) (hj2 : 0 < j2) (hf2 : 0 < f2) (hne : j2 - j1 ≠ 0)
    (hne1 : B0s ≠ 0) (eB0s : B0s = f2 * j1 / (j2 - j1)) :
    j2 * deriv (fun j2 ↦ f2 * j1 / (j2 - j1)) j2 / B0s = (-j2) / (j2 - j1) := by
  subst eB0s
  have hder : HasDerivAt (fun j2 ↦ f2 * j1 / (j2 - j1)) _ j2 :=
    (hasDerivAt_const _ (f2 * j1)).fun_div ((hasDerivAt_id' _).sub_const j1) hne
  rw [hder.deriv]
  field_simp
  ring

/-- The logarithmic derivative of the inferred damping with respect to the zero-field onset j1 is −j2/(j2 − j1). -/
theorem log_deriv_damping_wrt_zero_field_onset (j1 j2 f2 ts B0s als : ℝ) (hj1 : 0 < j1) (hj2 : 0 < j2) (hf2 : 0 < f2) (hts : 0 < ts)
    (hne : j2 - j1 ≠ 0) (hne1 : ts * B0s ≠ 0) (hne2 : als ≠ 0)
    (hne3 : ts * (f2 * j1 / (j2 - j1)) ≠ 0) (eB0s : B0s = f2 * j1 / (j2 - j1))
    (eals : als = 1 / (ts * B0s)) :
    j1 * deriv (fun j1 ↦ 1 / (ts * (f2 * j1 / (j2 - j1)))) j1 / als = (-j2) / (j2 - j1) := by
  subst eals eB0s
  have hder : HasDerivAt (fun j1 ↦ 1 / (ts * (f2 * j1 / (j2 - j1)))) _ j1 :=
    (hasDerivAt_const _ 1).fun_div ((((hasDerivAt_id' _).const_mul f2).fun_div ((hasDerivAt_id' _).const_sub j2) hne).const_mul ts) hne3
  rw [hder.deriv]
  field_simp
  ring

/-- The logarithmic derivative of the spin-torque efficiency, computed from the inferred damping and field, with respect to the zero-field onset j1 is −1. -/
theorem log_deriv_spin_torque_efficiency_wrt_zero_field_onset (j1 j2 f2 ts ss B0s als ths : ℝ) (hj1 : 0 < j1) (hj2 : 0 < j2) (hf2 : 0 < f2)
    (hts : 0 < ts) (hss : 0 < ss) (hne : j2 - j1 ≠ 0) (hne1 : ts * B0s ≠ 0) (hne2 : ths ≠ 0)
    (hne3 : ts * (f2 * j1 / (j2 - j1)) ≠ 0) (eB0s : B0s = f2 * j1 / (j2 - j1))
    (eals : als = 1 / (ts * B0s)) (eths : ths = ss * als * B0s / j1) :
    j1 * deriv (fun j1 ↦ ss * (1 / (ts * (f2 * j1 / (j2 - j1)))) * (f2 * j1 / (j2 - j1)) / j1) j1 / ths = -1 := by
  subst eths eals eB0s
  have hder : HasDerivAt (fun j1 ↦ ss * (1 / (ts * (f2 * j1 / (j2 - j1)))) * (f2 * j1 / (j2 - j1)) / j1) _ j1 :=
    ((((hasDerivAt_const _ 1).fun_div ((((hasDerivAt_id' _).const_mul f2).fun_div ((hasDerivAt_id' _).const_sub j2) hne).const_mul ts) hne3).const_mul ss).fun_mul (((hasDerivAt_id' _).const_mul f2).fun_div ((hasDerivAt_id' _).const_sub j2) hne)).fun_div (hasDerivAt_id' _) (by positivity)
  rw [hder.deriv]
  field_simp
  ring

/-- To first order, the inferred spin-torque efficiency does not respond to a change in the onset j2 in the applied field: j2 times its derivative with respect to j2 is zero. -/
theorem spin_torque_efficiency_insensitive_to_onset_in_field (j1 j2 f2 ts ss : ℝ) (hj1 : 0 < j1) (hj2 : 0 < j2) (hf2 : 0 < f2) (hts : 0 < ts)
    (hss : 0 < ss) (hne : ts * (f2 * j1 / (j2 - j1)) ≠ 0) (hne1 : j2 - j1 ≠ 0) :
    j2 * deriv (fun j2 ↦ ss * (1 / (ts * (f2 * j1 / (j2 - j1)))) * (f2 * j1 / (j2 - j1)) / j1) j2 = 0 := by
  have hder : HasDerivAt (fun j2 ↦ ss * (1 / (ts * (f2 * j1 / (j2 - j1)))) * (f2 * j1 / (j2 - j1)) / j1) _ j2 :=
    ((((hasDerivAt_const _ 1).fun_div (((hasDerivAt_const _ (f2 * j1)).fun_div ((hasDerivAt_id' _).sub_const j1) hne1).const_mul ts) hne).const_mul ss).fun_mul ((hasDerivAt_const _ (f2 * j1)).fun_div ((hasDerivAt_id' _).sub_const j1) hne1)).div_const j1
  rw [hder.deriv]
  field_simp
  ring

end SensitivityOfInferredMagneticFilmParameters
